import Mathlib

/-!
# Sensitivity of the inverted heat balance in a silicon IGBT drift region

A silicon IGBT drift region is in steady state at two operating points, 1 and 2, with the same temperature T and constant mobilities. At the plane considered, the gradients of temperature and carrier densities vanish, and both densities equal N. The heat source per volume is then h = a·us + b·Ws, with a = J²/(qN) and b = qR, where J is the total current density, q the elementary charge and R the net recombination rate. The values at the two points are a1, b1, h1 and a2, b2, h2. The unknowns, common to both points, are us = 1/(μₙ + μₚ), the reciprocal of the summed electron and hole mobilities, and Ws = φₚ − φₙ + T(Pₚ − Pₙ), with quasi-Fermi potentials φ and thermopowers P. Ds = a1·b2 − a2·b1 is the determinant of the two heat balances, assumed nonzero.
-/

open Real

namespace SensitivityOfTheInvertedHeatBalance

/-- The derivative of the inferred reciprocal total mobility with respect to the Joule coefficient a1, with the other coefficients and both heat sources fixed, is −b2·us/Ds. -/
theorem deriv_reciprocal_mobility_wrt_joule_coefficient (a1 a2 b1 b2 h1 h2 Ds us : ℝ) (ha1 : 0 < a1) (ha2 : 0 < a2) (hb1 : 0 < b1) (hb2 : 0 < b2)
    (hh1 : 0 < h1) (hh2 : 0 < h2) (hne : Ds ≠ 0) (hne1 : a1 * b2 - a2 * b1 ≠ 0)
    (eDs : Ds = a1 * b2 - a2 * b1) (eus : us = (h1 * b2 - h2 * b1) / Ds) :
    deriv (fun a1 ↦ (h1 * b2 - h2 * b1) / (a1 * b2 - a2 * b1)) a1 = (-b2) * us / Ds := by
  subst eus eDs
  have hder : HasDerivAt (fun a1 ↦ (h1 * b2 - h2 * b1) / (a1 * b2 - a2 * b1)) _ a1 :=
    (hasDerivAt_const _ (h1 * b2 - h2 * b1)).fun_div (((hasDerivAt_id' _).mul_const b2).sub_const (a2 * b1)) hne1
  rw [hder.deriv]
  field_simp
  ring

/-- The derivative of the inferred reciprocal total mobility with respect to the recombination coefficient b1, with the other coefficients and both heat sources fixed, is −b2·Ws/Ds. -/
theorem deriv_reciprocal_mobility_wrt_recombination_coefficient (a1 a2 b1 b2 h1 h2 Ds Ws : ℝ) (ha1 : 0 < a1) (ha2 : 0 < a2) (hb1 : 0 < b1) (hb2 : 0 < b2)
    (hh1 : 0 < h1) (hh2 : 0 < h2) (hne : Ds ≠ 0) (hne1 : a1 * b2 - a2 * b1 ≠ 0)
    (eDs : Ds = a1 * b2 - a2 * b1) (eWs : Ws = (a1 * h2 - a2 * h1) / Ds) :
    deriv (fun b1 ↦ (h1 * b2 - h2 * b1) / (a1 * b2 - a2 * b1)) b1 = (-b2) * Ws / Ds := by
  subst eWs eDs
  have hder : HasDerivAt (fun b1 ↦ (h1 * b2 - h2 * b1) / (a1 * b2 - a2 * b1)) _ b1 :=
    (((hasDerivAt_id' _).const_mul h2).const_sub (h1 * b2)).fun_div (((hasDerivAt_id' _).const_mul a2).const_sub (a1 * b2)) hne1
  rw [hder.deriv]
  field_simp
  ring

/-- The derivative of the inferred recombination bracket Ws with respect to the Joule coefficient a1, with the other coefficients and both heat sources fixed, is a2·us/Ds. -/
theorem deriv_recombination_bracket_wrt_joule_coefficient (a1 a2 b1 b2 h1 h2 Ds us : ℝ) (ha1 : 0 < a1) (ha2 : 0 < a2) (hb1 : 0 < b1) (hb2 : 0 < b2)
    (hh1 : 0 < h1) (hh2 : 0 < h2) (hne : Ds ≠ 0) (hne1 : a1 * b2 - a2 * b1 ≠ 0)
    (eDs : Ds = a1 * b2 - a2 * b1) (eus : us = (h1 * b2 - h2 * b1) / Ds) :
    deriv (fun a1 ↦ (a1 * h2 - a2 * h1) / (a1 * b2 - a2 * b1)) a1 = a2 * us / Ds := by
  subst eus eDs
  have hder : HasDerivAt (fun a1 ↦ (a1 * h2 - a2 * h1) / (a1 * b2 - a2 * b1)) _ a1 :=
    (((hasDerivAt_id' _).mul_const h2).sub_const (a2 * h1)).fun_div (((hasDerivAt_id' _).mul_const b2).sub_const (a2 * b1)) hne1
  rw [hder.deriv]
  field_simp
  ring

/-- The derivative of the inferred recombination bracket Ws with respect to the recombination coefficient b1, with the other coefficients and both heat sources fixed, is a2·Ws/Ds. -/
theorem deriv_recombination_bracket_wrt_recombination_coefficient (a1 a2 b1 b2 h1 h2 Ds Ws : ℝ) (ha1 : 0 < a1) (ha2 : 0 < a2) (hb1 : 0 < b1) (hb2 : 0 < b2)
    (hh1 : 0 < h1) (hh2 : 0 < h2) (hne : Ds ≠ 0) (hne1 : a1 * b2 - a2 * b1 ≠ 0)
    (eDs : Ds = a1 * b2 - a2 * b1) (eWs : Ws = (a1 * h2 - a2 * h1) / Ds) :
    deriv (fun b1 ↦ (a1 * h2 - a2 * h1) / (a1 * b2 - a2 * b1)) b1 = a2 * Ws / Ds := by
  subst eWs eDs
  have hder : HasDerivAt (fun b1 ↦ (a1 * h2 - a2 * h1) / (a1 * b2 - a2 * b1)) _ b1 :=
    (hasDerivAt_const _ (a1 * h2 - a2 * h1)).fun_div (((hasDerivAt_id' _).const_mul a2).const_sub (a1 * b2)) hne1
  rw [hder.deriv]
  field_simp
  ring

end SensitivityOfTheInvertedHeatBalance
